import Mathlib

/-!
# Oxygen balance and error propagation in Ru deposition from RuCp₂ and O₂

Ruthenium is deposited in steady cycles of an RuCp₂ pulse and an O₂ pulse, each followed by a purge. The film gains only Ru. Ligand carbon leaves as CO₂ or CH₄, ligand hydrogen as H₂O or CH₄, and O₂ is the only outside source of oxygen. Complete combustion of the ligands, C₁₀H₁₀ per Ru atom, takes 25 oxygen atoms.

Per area, X is the net mass gain per cycle, Y the mass gain from before the RuCp₂ pulse to after its purge, and V the number of O₂ molecules consumed per cycle. Their standard deviations are e1, e2 and e3, respectively, and the errors are independent. m1 is the mass of a Ru atom. x and y are the numbers of CO₂ and H₂O molecules released per Ru atom in the RuCp₂ pulse when no methane forms.
-/

open Real

namespace OxygenBalanceAndErrorPropagationIn

/-- The number of methane molecules per Ru atom from the oxygen balance is (25 − 2·V·m1/X)/4. Its first-order variance is (V·m1/(2·X))² times the sum of the squared relative errors of the O₂ consumption V and the net mass gain X. -/
theorem methane_number_variance (X V m1 e1 e3 : ℝ) (hX : 0 < X) (hV : 0 < V) (hm1 : 0 < m1) (he1 : 0 < e1) (he3 : 0 < e3) :
    (deriv (fun V ↦ (25 - 2 * V * m1 / X) / 4) V) ^ 2 * e3 ^ 2 + (deriv (fun X ↦ (25 - 2 * V * m1 / X) / 4) X) ^ 2 * e1 ^ 2 = (V * m1 / (2 * X)) ^ 2 * ((e3 / V) ^ 2 + (e1 / X) ^ 2) := by
  have hder1 : HasDerivAt (fun V ↦ (25 - 2 * V * m1 / X) / 4) _ V :=
    (((((hasDerivAt_id' _).const_mul 2).mul_const m1).div_const X).const_sub 25).div_const 4
  have hder2 : HasDerivAt (fun X ↦ (25 - 2 * V * m1 / X) / 4) _ X :=
    (((hasDerivAt_const _ (2 * V * m1)).fun_div (hasDerivAt_id' _) (by positivity)).const_sub 25).div_const 4
  rw [hder1.deriv, hder2.deriv]
  field_simp
  ring

/-- The first-order variance of the mass gain ratio Y/X is the squared ratio times the sum of the squared relative errors of Y and X. -/
theorem mass_gain_ratio_variance (X Y e1 e2 : ℝ) (hX : 0 < X) (hY : 0 < Y) (he1 : 0 < e1) (he2 : 0 < e2) :
    (deriv (fun Y ↦ Y / X) Y) ^ 2 * e2 ^ 2 + (deriv (fun X ↦ Y / X) X) ^ 2 * e1 ^ 2 = (Y / X) ^ 2 * ((e2 / Y) ^ 2 + (e1 / X) ^ 2) := by
  have hder1 : HasDerivAt (fun Y ↦ Y / X) _ Y :=
    (hasDerivAt_id' _).div_const X
  have hder2 : HasDerivAt (fun X ↦ Y / X) _ X :=
    (hasDerivAt_const _ Y).fun_div (hasDerivAt_id' _) (by positivity)
  rw [hder1.deriv, hder2.deriv]
  field_simp
  ring

/-- Burning the 10 − x carbons and 10 − 2·y hydrogens that remain per Ru atom after the RuCp₂ pulse takes 25 oxygen atoms less the 2·x + y contained in the CO₂ and H₂O released in that pulse. -/
theorem oxygen_to_burn_ligand_remnants (x y : ℝ) (hx : 0 < x) (hy : 0 < y) :
    2 * (10 - x) + (10 - 2 * y) / 2 = 25 - (2 * x + y) := by
  ring

end OxygenBalanceAndErrorPropagationIn
